import Mathlib

/-!
# Blackbody Stark shift: photon-number terms and a split of the thermal integrand

An ion at rest in isotropic thermal radiation has its energy levels shifted by electric dipole coupling to the field, treated in second order. All dipole lines of the level considered lead upward. The theorems are two algebraic steps in the calculation of this shift, for one line and one field mode.

In the first, w is the angular frequency of the line, o the angular frequency of the mode, and n the number of photons in the mode, taken as a positive real number. In the second, x = ħω/(k_B T) and y = ħω_k/(k_B T) are the mode frequency ω and the line frequency ω_k in thermal units, at temperature T. All these quantities are positive, and the mode is not resonant with the line: w ≠ o and y ≠ x.
-/

open Real

namespace BlackbodyStarkShiftPhotonNumberTerms

/-- The absorption term n/(w − o) and the emission term (n + 1)/(w + o), less the zero-photon term 1/(w + o), add up to 2nw/(w² − o²). -/
theorem photon_terms_minus_vacuum_term (w o n : ℝ) (hw : 0 < w) (ho : 0 < o) (hn : 0 < n) (hne : w - o ≠ 0)
    (hne1 : w ^ 2 - o ^ 2 ≠ 0) :
    n / (w - o) + (n + 1) / (w + o) - 1 / (w + o) = 2 * n * w / (w ^ 2 - o ^ 2) := by
  field_simp
  ring

/-- Away from resonance, the factor x³/(y² − x²) of the thermal integrand is the sum of −x and the resonant term xy²/(y² − x²). -/
theorem thermal_integrand_factor_split (x y : ℝ) (hx : 0 < x) (hy : 0 < y) (hne : y ^ 2 - x ^ 2 ≠ 0) :
    x ^ 3 / (y ^ 2 - x ^ 2) = (-x) + x * y ^ 2 / (y ^ 2 - x ^ 2) := by
  field_simp
  ring

end BlackbodyStarkShiftPhotonNumberTerms
